import Mathlib

/-!
# Shot noise of a filament: dependence on how the conductance is divided among channels

Non-interacting electrons cross a filament coherently through finitely many spin-degenerate channels with energy-independent transmission eigenvalues Tₙ between 0 and 1. The conductance in units of 2e²/h is g = Σ Tₙ. The zero-temperature shot noise is set by the noise sum A = Σ Tₙ(1 − Tₙ), and the Fano factor is A/g.

For a filament with four channels, r1, r2, r3, r4 are the reflection probabilities 1 − Tₙ, and s = r1 + r2 + r3 + r4 = 4 − g is their sum. A channel with reflection probability r contributes r(1 − r) to A.

For any number of channels, a and b are the transmissions of two of them, and d is an amount of transmission moved from the second to the first, which leaves g unchanged. Both theorems are algebraic identities for the contributions to A.
-/

open Real

namespace ShotNoiseOfAFilamentDependence

/-- For four channels with positive reflection probabilities r1, r2, r3, r4 of sum s, the noise sum Σ r(1 − r) equals s(1 − s) plus twice the sum of the products of the reflection probabilities over all six pairs of channels. -/
theorem four_channel_noise_sum_eq_total_reflection_term_plus_pair_terms (r1 r2 r3 r4 s : ℝ) (hr1 : 0 < r1) (hr2 : 0 < r2) (hr3 : 0 < r3) (hr4 : 0 < r4)
    (es : s = r1 + r2 + r3 + r4) :
    r1 * (1 - r1) + r2 * (1 - r2) + r3 * (1 - r3) + r4 * (1 - r4) = s * (1 - s) + 2 * (r1 * r2 + r1 * r3 + r1 * r4 + r2 * r3 + r2 * r4 + r3 * r4) := by
  subst es
  ring

/-- When two positive transmissions a and b are replaced by a + d and b − d with d > 0, the contribution of these two channels to the noise sum changes by −2d(a − b + d). -/
theorem noise_sum_change_on_moving_transmission_between_two_channels (a b d : ℝ) (ha : 0 < a) (hb : 0 < b) (hd : 0 < d) :
    (a + d) * (1 - a - d) + (b - d) * (1 - b + d) - a * (1 - a) - b * (1 - b) = (-2) * d * (a - b + d) := by
  ring

end ShotNoiseOfAFilamentDependence
